import Mathlib

/-!
# Oxide removal by HF through a growing fluorosilicate layer

HF and NH₃ turn a planar SiO₂ film into a layer of (NH₄)₂SiF₆, through which further HF must diffuse. It is assumed that some oxide remains, no salt is lost, HF alone sets the rate, and the HF profile in the salt is steady and linear.

The salt has thickness w and HF diffusivity D. The HF concentration is c0 just inside the outer salt surface and ci at the oxide, where HF is consumed at the rate kap·ci per area.

At time t after the start without salt, Y is the removed oxide thickness and S the salt thickness, with r = S/Y constant. With q the number of HF molecules consumed per volume of oxide, k = kap·c0/q is the initial removal speed and B = D·c0/q. The length L is D/kap = B/k.
-/

open Real

namespace OxideRemovalByHfThroughA

/-- With the interface concentration ci = c0/(1 + kap·w/D), the HF flux diffusing through the salt equals the rate at which the interface consumes HF. -/
theorem diffusive_flux_eq_interface_consumption (w D kap c0 ci : ℝ) (hw : 0 < w) (hD : 0 < D) (hkap : 0 < kap) (hc0 : 0 < c0)
    (eci : ci = c0 / (1 + kap * w / D)) :
    D * (c0 - ci) / w = kap * ci := by
  subst eci
  field_simp
  ring

/-- For the same ci, the HF consumption rate per area is c0 divided by the sum of a reaction resistance 1/kap and a diffusion resistance w/D. -/
theorem consumption_eq_series_resistance_form (w D kap c0 ci : ℝ) (hw : 0 < w) (hD : 0 < D) (hkap : 0 < kap) (hc0 : 0 < c0)
    (eci : ci = c0 / (1 + kap * w / D)) :
    kap * ci = c0 / (1 / kap + w / D) := by
  subst eci
  field_simp

/-- The removed oxide thickness Y = (B/(r·k))·(√(1 + 2r·k²·t/B) − 1) grows at the speed 1/(1/k + r·Y/B). -/
theorem removed_thickness_satisfies_speed_law (t k B r Y : ℝ) (ht : 0 < t) (hk : 0 < k) (hB : 0 < B) (hr : 0 < r)
    (hne : 1 / k + r * Y / B ≠ 0) (eY : Y = B / (r * k) * (√(1 + 2 * r * k ^ 2 * t / B) - 1)) :
    deriv (fun t ↦ B / (r * k) * (√(1 + 2 * r * k ^ 2 * t / B) - 1)) t = 1 / (1 / k + r * Y / B) := by
  subst eY
  have hder : HasDerivAt (fun t ↦ B / (r * k) * (√(1 + 2 * r * k ^ 2 * t / B) - 1)) _ t :=
    ((((((hasDerivAt_id' _).const_mul (2 * r * k ^ 2)).div_const B).const_add 1).sqrt (by positivity)).sub_const 1).const_mul (B / (r * k))
  rw [hder.deriv]
  grind

/-- For the salt thickness S = L·(√(1 + 2r·k·t/L) − 1), the local growth exponent (t/S)·dS/dt equals 1/2 + 1/(2(1 + S/L)). -/
theorem local_growth_exponent_of_salt_thickness (t k r L S : ℝ) (ht : 0 < t) (hk : 0 < k) (hr : 0 < r) (hL : 0 < L) (hne : S ≠ 0)
    (hne1 : 2 * (1 + S / L) ≠ 0) (eS : S = L * (√(1 + 2 * r * k * t / L) - 1)) :
    t * deriv (fun t ↦ L * (√(1 + 2 * r * k * t / L) - 1)) t / S = 1 / 2 + 1 / (2 * (1 + S / L)) := by
  subst eS
  have hder : HasDerivAt (fun t ↦ L * (√(1 + 2 * r * k * t / L) - 1)) _ t :=
    ((((((hasDerivAt_id' _).const_mul (2 * r * k)).div_const L).const_add 1).sqrt (by positivity)).sub_const 1).const_mul L
  rw [hder.deriv]
  grind

end OxideRemovalByHfThroughA
